import Mathlib

/-!
# Interleaving lattice and upset statistics of an SRAM block

SRAM cells (x,y) ∈ ℤ² are grouped into words by cosets of the lattice spanned by (A,B) and (−B,A). Here A = ⌈t/2⌉, B = ⌊t/2⌋, and clusters of up to t cells must occupy distinct words. Same-word cells differ by i(A,B) + j(−B,A); ξ = x+y and η = x−y. In the sum-of-squares identity, z = A+B and w = A−B. The lattice identities are stated for positive reals.

Upset events per read are Poisson with mean ls. Each independently flips s cells with probability (1−qs)·qs^(s−1), without overlaps; us is the mean number of one-cell events. In the generating function, z is the argument.

In the error formula, z is the mean number of events per read, w the one-cell fraction of events, and exp(z/2)(1+2/(wz))/√K the first-order relative error of the interleaving degree (number of words) estimated from K reads of a two-word block.
-/

open Real

namespace InterleavingLatticeAndUpsetStatisticsOf

/-- For the lattice displacement Δx = iA − jB, Δy = iB + jA, the sum Δξ = Δx + Δy equals i(A + B) + j(A − B). -/
theorem lattice_vector_xi_component (i j A B : ℝ) (hi : 0 < i) (hj : 0 < j) (hA : 0 < A) (hB : 0 < B) :
    i * A - j * B + (i * B + j * A) = i * (A + B) + j * (A - B) := by
  ring

/-- For the same displacement, the difference Δη = Δx − Δy equals i(A − B) − j(A + B). -/
theorem lattice_vector_eta_component (i j A B : ℝ) (hi : 0 < i) (hj : 0 < j) (hA : 0 < A) (hB : 0 < B) :
    i * A - j * B - (i * B + j * A) = i * (A - B) - j * (A + B) := by
  ring

/-- With Δξ = iz + jw and Δη = iw − jz, the sum Δξ² + Δη² factors as (i² + j²)(z² + w²). -/
theorem lattice_vector_sum_of_squares (i j z w : ℝ) (hi : 0 < i) (hj : 0 < j) (hz : 0 < z) (hw : 0 < w) :
    (i * z + j * w) ^ 2 + (i * w - j * z) ^ 2 = (i ^ 2 + j ^ 2) * (z ^ 2 + w ^ 2) := by
  ring

/-- For t = 2B + 1, the colouring form x + ty takes the value (t² + 1)/2 on the spanning vector (B + 1, B). -/
theorem odd_colour_form_on_first_spanning_vector (B : ℝ) (hB : 0 < B) :
    B + 1 + (2 * B + 1) * B = ((2 * B + 1) ^ 2 + 1) / 2 := by
  ring

/-- For t = 2B + 1, the colouring form x + ty takes the value (t² + 1)/2 on the spanning vector (−B, B + 1). -/
theorem odd_colour_form_on_second_spanning_vector (B : ℝ) (hB : 0 < B) :
    (-B) + (2 * B + 1) * (B + 1) = ((2 * B + 1) ^ 2 + 1) / 2 := by
  ring

/-- The generating function exp(ls·((1 − qs)z/(1 − qs·z) − 1)) of the number of flipped cells has derivative us·exp(−ls) with respect to z at z = 0, where us = ls·(1 − qs). This is the model's probability that a read shows exactly one flipped cell. -/
theorem one_flip_probability_from_generating_function (ls qs us : ℝ) (hls : 0 < ls) (hqs : 0 < qs) (hne : 1 - qs * 0 ≠ 0)
    (eus : us = ls * (1 - qs)) :
    deriv (fun z ↦ exp (ls * ((1 - qs) * z / (1 - qs * z) - 1))) 0 = us * exp (-ls) := by
  subst eus
  have hder : HasDerivAt (fun z ↦ exp (ls * ((1 - qs) * z / (1 - qs * z) - 1))) _ 0 :=
    (((((hasDerivAt_id' _).const_mul (1 - qs)).fun_div (((hasDerivAt_id' _).const_mul qs).const_sub 1) (by positivity)).sub_const 1).const_mul ls).exp
  rw [hder.deriv]
  ring

/-- The logarithm of exp(z/2)(1 + 2/(wz)), which is √K times the relative error of the estimated degree, has derivative 1/2 − 2/(z(wz + 2)) with respect to the mean event number z at fixed w. -/
theorem log_derivative_of_degree_error_in_exposure (z w : ℝ) (hz : 0 < z) (hw : 0 < w) :
    deriv (fun z ↦ log (exp (z / 2) * (1 + 2 / (w * z)))) z = 1 / 2 - 2 / (z * (w * z + 2)) := by
  have hder : HasDerivAt (fun z ↦ log (exp (z / 2) * (1 + 2 / (w * z)))) _ z :=
    (((hasDerivAt_id' _).div_const 2).exp.fun_mul (((hasDerivAt_const _ 2).fun_div ((hasDerivAt_id' _).const_mul w) (by positivity)).const_add 1)).log (by positivity)
  rw [hder.deriv]
  field_simp
  ring

end InterleavingLatticeAndUpsetStatisticsOf
